import Mathlib

/-!
# Operation counts in direct CI for two electrons of opposite spin

Direct configuration interaction (CI) needs the product σ = HC of a spin-free Hamiltonian and a coefficient vector. Take one α and one β electron in nn real orthonormal spatial orbitals: there are nn² determinants and v = nn − 1 empty orbitals per spin. One operation is a multiplication by an integral or stored matrix element, with the following addition.

The counts are premises. wh is the cost of σ in the Olsen spin decomposition. With m electrons per spin, this takes m²(v + 1)² opposite-spin and 2[1 + mv + m(m − 1)v(v − 1)/4] same-spin operations per determinant; here m = 1. wk = [nn(nn + 1)/2]² is the Knowles–Handy cost per determinant, using a dense matrix product over orbital pairs, and kh = nn²·wk is its total cost. gh = kh/wh is the gain. The theorems treat nn as a positive real number.
-/

open Real

namespace OperationCountsInDirectCiFor

/-- For one α and one β electron in nn orbitals, the operation count of the Olsen spin decomposition simplifies to wh = nn³(nn + 2). -/
theorem two_electron_olsen_operation_count (nn wh : ℝ) (hnn : 0 < nn)
    (ewh : wh = nn ^ 2 * (1 ^ 2 * (nn - 1 + 1) ^ 2 + 2 * (1 + 1 * (nn - 1) + 1 * (1 - 1) * (nn - 1) * (nn - 1 - 1) / 4))) :
    wh = nn ^ 3 * (nn + 2) := by
  subst ewh
  ring

/-- For one α and one β electron in nn orbitals, the ratio of the dense Knowles–Handy operation count to the Olsen count is gh = (nn/2)²[1 + 1/(nn(nn + 2))]. -/
theorem two_electron_gain_of_olsen_over_knowles_handy (nn wk kh wh gh : ℝ) (hnn : 0 < nn) (hne : wh ≠ 0) (ewk : wk = (nn * (nn + 1) / 2) ^ 2)
    (ekh : kh = nn ^ 2 * wk)
    (ewh : wh = nn ^ 2 * (1 ^ 2 * (nn - 1 + 1) ^ 2 + 2 * (1 + 1 * (nn - 1) + 1 * (1 - 1) * (nn - 1) * (nn - 1 - 1) / 4)))
    (egh : gh = kh / wh) :
    gh = (nn / 2) ^ 2 * (1 + 1 / (nn * (nn + 2))) := by
  subst egh ewh ekh ewk
  grind

end OperationCountsInDirectCiFor
